import Mathlib

/-!
# Burial and desorption of an adsorbed dopant layer during epitaxy

A dilute layer of adsorbed dopant is overgrown by a flat crystal at constant rate vX. It holds nX atoms per area initially and NX at time tX. The crystal incorporates the concentration NX/lX, where lX is the segregation length, and dopant desorbs with first-order rate constant kX. No dopant is supplied, and buried atoms do not diffuse. The adlayer lifetime is tauX = lX/(vX + kX·lX). CX is the dopant concentration at height zX above the original substrate surface, and LX = vX·lX/(vX + kX·lX) is the decay length of this tail. The fraction of the adlayer finally buried is fX = vX/(vX + kX·lX). These formulas enter as hypotheses. HX is a prescribed tail decay length. L2X is the decay length in a second run at growth rate v2X with the same lX and kX. All parameters are positive.
-/

open Real

namespace BurialAndDesorptionOfAnAdsorbed

/-- The adlayer population NX = nX·exp(−tX/tauX) has the time derivative −(vX/lX + kX)·NX, the sum of the burial and desorption losses. -/
theorem exponential_adlayer_satisfies_rate_equation (vX kX lX nX tX tauX NX : ℝ) (hvX : 0 < vX) (hkX : 0 < kX) (hlX : 0 < lX) (hnX : 0 < nX)
    (htX : 0 < tX) (etauX : tauX = lX / (vX + kX * lX)) (eNX : NX = nX * exp ((-tX) / tauX)) :
    deriv (fun tX ↦ nX * exp ((-tX) / (lX / (vX + kX * lX)))) tX = (-(vX / lX + kX)) * NX := by
  subst eNX etauX
  have hder : HasDerivAt (fun tX ↦ nX * exp ((-tX) / (lX / (vX + kX * lX)))) _ tX :=
    ((hasDerivAt_id' _).fun_neg.div_const (lX / (vX + kX * lX))).exp.const_mul nX
  rw [hder.deriv]
  field_simp

/-- The exponentially decaying adlayer population at time zX/vX, when the surface passes height zX, divided by the segregation length equals the profile CX = (nX/lX)·exp(−zX/LX). -/
theorem incorporated_concentration_is_exponential_in_height (vX kX lX nX zX LX CX : ℝ) (hvX : 0 < vX) (hkX : 0 < kX) (hlX : 0 < lX) (hnX : 0 < nX)
    (hzX : 0 < zX) (eLX : LX = vX * lX / (vX + kX * lX))
    (eCX : CX = nX / lX * exp ((-zX) / LX)) :
    nX * exp ((-(zX / vX)) / (lX / (vX + kX * lX))) / lX = CX := by
  subst eCX eLX
  ring

/-- The reciprocal tail length is the sum of the segregation term 1/lX and the desorption term kX/vX. -/
theorem inverse_tail_length_splits_into_segregation_and_desorption (vX kX lX LX : ℝ) (hvX : 0 < vX) (hkX : 0 < kX) (hlX : 0 < lX)
    (eLX : LX = vX * lX / (vX + kX * lX)) :
    1 / LX = 1 / lX + kX / vX := by
  subst eLX
  field_simp

/-- At fixed kX and lX, the logarithmic derivative of the buried fraction with respect to the growth rate, ∂ln fX/∂ln vX, is 1 − fX. -/
theorem buried_fraction_log_sensitivity_to_growth_rate (vX kX lX fX : ℝ) (hvX : 0 < vX) (hkX : 0 < kX) (hlX : 0 < lX)
    (efX : fX = vX / (vX + kX * lX)) :
    vX * deriv (fun vX ↦ vX / (vX + kX * lX)) vX / fX = 1 - fX := by
  subst efX
  have hder : HasDerivAt (fun vX ↦ vX / (vX + kX * lX)) _ vX :=
    (hasDerivAt_id' _).fun_div ((hasDerivAt_id' _).add_const (kX * lX)) (by positivity)
  rw [hder.deriv]
  field_simp

/-- At fixed vX and lX, the logarithmic derivative of the buried fraction with respect to the desorption rate constant, ∂ln fX/∂ln kX, is −(1 − fX). -/
theorem buried_fraction_log_sensitivity_to_desorption_constant (vX kX lX fX : ℝ) (hvX : 0 < vX) (hkX : 0 < kX) (hlX : 0 < lX)
    (efX : fX = vX / (vX + kX * lX)) :
    kX * deriv (fun kX ↦ vX / (vX + kX * lX)) kX / fX = -(1 - fX) := by
  subst efX
  have hder : HasDerivAt (fun kX ↦ vX / (vX + kX * lX)) _ kX :=
    (hasDerivAt_const _ vX).fun_div (((hasDerivAt_id' _).mul_const lX).const_add vX) (by positivity)
  rw [hder.deriv]
  field_simp
  ring

/-- At fixed vX and kX, the logarithmic derivative of the buried fraction with respect to the segregation length, ∂ln fX/∂ln lX, is −(1 − fX). -/
theorem buried_fraction_log_sensitivity_to_segregation_length (vX kX lX fX : ℝ) (hvX : 0 < vX) (hkX : 0 < kX) (hlX : 0 < lX)
    (efX : fX = vX / (vX + kX * lX)) :
    lX * deriv (fun lX ↦ vX / (vX + kX * lX)) lX / fX = -(1 - fX) := by
  subst efX
  have hder : HasDerivAt (fun lX ↦ vX / (vX + kX * lX)) _ lX :=
    (hasDerivAt_const _ vX).fun_div (((hasDerivAt_id' _).const_mul kX).const_add vX) (by positivity)
  rw [hder.deriv]
  field_simp
  ring

/-- At fixed vX and kX, the logarithmic derivative of the tail length with respect to the segregation length, ∂ln LX/∂ln lX, equals the buried fraction fX. -/
theorem tail_length_log_sensitivity_to_segregation_length (vX kX lX LX fX : ℝ) (hvX : 0 < vX) (hkX : 0 < kX) (hlX : 0 < lX)
    (eLX : LX = vX * lX / (vX + kX * lX)) (efX : fX = vX / (vX + kX * lX)) :
    lX * deriv (fun lX ↦ vX * lX / (vX + kX * lX)) lX / LX = fX := by
  subst efX eLX
  have hder : HasDerivAt (fun lX ↦ vX * lX / (vX + kX * lX)) _ lX :=
    ((hasDerivAt_id' _).const_mul vX).fun_div (((hasDerivAt_id' _).const_mul kX).const_add vX) (by positivity)
  rw [hder.deriv]
  field_simp
  ring

/-- At fixed kX and lX, the logarithmic derivative of the tail length with respect to the growth rate, ∂ln LX/∂ln vX, is 1 − fX. -/
theorem tail_length_log_sensitivity_to_growth_rate (vX kX lX LX fX : ℝ) (hvX : 0 < vX) (hkX : 0 < kX) (hlX : 0 < lX)
    (eLX : LX = vX * lX / (vX + kX * lX)) (efX : fX = vX / (vX + kX * lX)) :
    vX * deriv (fun vX ↦ vX * lX / (vX + kX * lX)) vX / LX = 1 - fX := by
  subst efX eLX
  have hder : HasDerivAt (fun vX ↦ vX * lX / (vX + kX * lX)) _ vX :=
    ((hasDerivAt_id' _).mul_const lX).fun_div ((hasDerivAt_id' _).add_const (kX * lX)) (by positivity)
  rw [hder.deriv]
  field_simp

/-- At fixed vX and lX, the logarithmic derivative of the tail length with respect to the desorption rate constant, ∂ln LX/∂ln kX, is −(1 − fX). -/
theorem tail_length_log_sensitivity_to_desorption_constant (vX kX lX LX fX : ℝ) (hvX : 0 < vX) (hkX : 0 < kX) (hlX : 0 < lX)
    (eLX : LX = vX * lX / (vX + kX * lX)) (efX : fX = vX / (vX + kX * lX)) :
    kX * deriv (fun kX ↦ vX * lX / (vX + kX * lX)) kX / LX = -(1 - fX) := by
  subst efX eLX
  have hder : HasDerivAt (fun kX ↦ vX * lX / (vX + kX * lX)) _ kX :=
    (hasDerivAt_const _ (vX * lX)).fun_div (((hasDerivAt_id' _).mul_const lX).const_add vX) (by positivity)
  rw [hder.deriv]
  field_simp
  ring

/-- For a chosen segregation length lX, inserting vX·(1/HX − 1/lX) as the desorption rate constant in the tail-length formula gives the prescribed decay length HX, provided the formula's denominator is nonzero. -/
theorem matched_desorption_constant_reproduces_tail_length (vX lX HX : ℝ) (hvX : 0 < vX) (hlX : 0 < lX) (hHX : 0 < HX)
    (hne : vX + vX * (1 / HX - 1 / lX) * lX ≠ 0) :
    vX * lX / (vX + vX * (1 / HX - 1 / lX) * lX) = HX := by
  grind

/-- For two runs at different growth rates with the same lX and kX, the reciprocal segregation length equals (v2X/L2X − vX/LX)/(v2X − vX). -/
theorem inverse_segregation_length_from_two_growth_rates (vX kX lX v2X L2X LX : ℝ) (hvX : 0 < vX) (hkX : 0 < kX) (hlX : 0 < lX) (hv2X : 0 < v2X)
    (hne : v2X - vX ≠ 0) (eL2X : L2X = v2X * lX / (v2X + kX * lX))
    (eLX : LX = vX * lX / (vX + kX * lX)) :
    (v2X / L2X - vX / LX) / (v2X - vX) = 1 / lX := by
  subst eLX eL2X
  field_simp
  ring

/-- For two runs at different growth rates with the same lX and kX, the desorption rate constant equals vX·v2X·(1/LX − 1/L2X)/(v2X − vX). -/
theorem desorption_constant_from_two_growth_rates (vX kX lX v2X L2X LX : ℝ) (hvX : 0 < vX) (hkX : 0 < kX) (hlX : 0 < lX) (hv2X : 0 < v2X)
    (hne : v2X - vX ≠ 0) (eL2X : L2X = v2X * lX / (v2X + kX * lX))
    (eLX : LX = vX * lX / (vX + kX * lX)) :
    vX * v2X * (1 / LX - 1 / L2X) / (v2X - vX) = kX := by
  subst eLX eL2X
  field_simp
  ring

end BurialAndDesorptionOfAnAdsorbed
